import Mathlib

/-!
# Fowler–Nordheim self-discharge of a floating gate

A negatively charged floating gate loses electrons through a planar, uniform, charge-free tunnel oxide of thickness th and tunnel area ar. All terminals are grounded, the gate and terminals are equipotentials, and built-in potential differences are zero. The gate has constant total capacitance ct to all terminals, and its charge is treated as continuous. The tunnel barrier is triangular, and the current density has magnitude al·f²·exp(−be/f), where f is the magnitude of the oxide field and al and be are positive constants.

The field magnitude is f0 at time zero and Ft = be/log(exp(be/f0) + rs·tt) after the time tt. Here rs = al·be·ar/(ct·th) is the constant rate at which exp(be/f) grows during the discharge, and taus = exp(be/f0)/rs is the time in which exp(be/f) doubles from its starting value.
-/

open Real

namespace FowlerNordheimSelfDischargeOfA

/-- The oxide field Ft given by the logarithmic discharge law equals be divided by the logarithm of rs·(tt + taus). -/
theorem oxide_field_eq_with_time_shift (al be ar ct th f0 tt rs Ft taus : ℝ) (hal : 0 < al) (hbe : 0 < be) (har : 0 < ar)
    (hct : 0 < ct) (hth : 0 < th) (hf0 : 0 < f0) (htt : 0 < tt)
    (hne : log (exp (be / f0) + rs * tt) ≠ 0) (hne1 : log (rs * (tt + taus)) ≠ 0)
    (ers : rs = al * be * ar / (ct * th)) (eFt : Ft = be / log (exp (be / f0) + rs * tt))
    (etaus : taus = exp (be / f0) / rs) :
    Ft = be / log (rs * (tt + taus)) := by
  subst etaus eFt ers
  field_simp
  ring

/-- The derivative of the field-dependent factor f²·exp(−be/f) of the tunnel current density with respect to the field f is (2f + be)·exp(−be/f). -/
theorem deriv_tunnel_current_factor_wrt_field (be f : ℝ) (hbe : 0 < be) (hf : 0 < f) :
    deriv (fun f ↦ f ^ 2 * exp ((-be) / f)) f = (2 * f + be) * exp ((-be) / f) := by
  have hder : HasDerivAt (fun f ↦ f ^ 2 * exp ((-be) / f)) _ f :=
    ((hasDerivAt_id' _).fun_pow 2).fun_mul ((hasDerivAt_const _ (-be)).fun_div (hasDerivAt_id' _) (by positivity)).exp
  rw [hder.deriv]
  field_simp
  ring

/-- The derivative of −exp(be/f)/be with respect to the field f is exp(be/f)/f², the reciprocal of the field-dependent factor of the tunnel current density. -/
theorem antiderivative_of_reciprocal_tunnel_current_factor (be f : ℝ) (hbe : 0 < be) (hf : 0 < f) :
    deriv (fun f ↦ (-exp (be / f)) / be) f = exp (be / f) / f ^ 2 := by
  have hder : HasDerivAt (fun f ↦ (-exp (be / f)) / be) _ f :=
    ((hasDerivAt_const _ be).fun_div (hasDerivAt_id' _) (by positivity)).exp.fun_neg.div_const be
  rw [hder.deriv]
  field_simp
  ring

end FowlerNordheimSelfDischargeOfA
